import Mathlib

/-!
# Conductance scatter and single-bit read margin of magnetic tunnel junctions

Magnetic tunnel junctions are connected in parallel at a fixed voltage V, and their total current is compared with a fixed threshold. A stored 1 has mean conductance G_P and a stored 0 has mean conductance G_A; t = (G_P − G_A)/G_A > 0 is the TMR ratio. Conductances vary independently between junctions, with a standard deviation equal to the fraction s > 0 of the state's mean. In the first theorem, two junctions deviate from their mean conductances by ±p and ±q, where p, q > 0 and the four sign combinations are equally likely. The read margin is the distance from the threshold to either neighbouring mean current, in that level's own standard deviations, with the threshold chosen to make both distances equal. It equals the current step divided by the sum of the two standard deviations.
-/

open Real

namespace ConductanceScatterAndSingleBitRead

/-- For conductance deviations ±p and ±q of two junctions, the square of the total deviation, averaged over the four sign combinations, equals p² + q². -/
theorem mean_square_of_two_sign_deviations_adds (p q : ℝ) (hp : 0 < p) (hq : 0 < q) :
    ((p + q) ^ 2 + (p - q) ^ 2 + (q - p) ^ 2 + ((-p) - q) ^ 2) / 4 = p ^ 2 + q ^ 2 := by
  ring

/-- For a single junction, the current step t divided by the sum of the standard deviations s(1 + t) and s, all in units of V·G_A, equals t/(s(2 + t)). -/
theorem single_bit_margin_simplified (t s : ℝ) (ht : 0 < t) (hs : 0 < s) :
    t / (s * (1 + t) + s) = t / (s * (2 + t)) := by
  ring

end ConductanceScatterAndSingleBitRead
